import Mathlib

/-!
# Radiant energy per arriving atom from a germanium sublimation source: logarithmic derivatives

Solid germanium at uniform temperature T emits heat and atoms (mass m) diffusely from one surface, without collisions or absorption en route. Two sensors sharing position and orientation measure radiant and atom flux. Their ratio, the radiant energy per arriving atom, is r = εσT⁴√(2πmkT)/(αP), with emissivity ε, evaporation coefficient α, equilibrium vapour pressure P, Stefan–Boltzmann constant σ and Boltzmann constant k. With ε, α and the sublimation enthalpy per atom h constant, P ∝ exp(−h/kT), so r ∝ T⁴√T exp(h/kT). A run measuring T₂ and r₂ gives the combination Π = αP/ε = σT₂⁴√(2πmkT₂)/r₂.

In the theorems, x2 is T₂, y2 is r₂, t is T and g is h/k, all positive. Constant factors are dropped: x2⁴√x2/y2 stands for Π, and t⁴√t exp(g/t) for r.
-/

open Real

namespace RadiantEnergyPerArrivingAtomFrom

/-- At fixed measured energy per atom r₂, the logarithmic derivative of the inferred Π ∝ T₂⁴√T₂/r₂ with respect to the measured temperature is ∂ ln Π/∂ ln T₂ = 9/2. -/
theorem inferred_pressure_combination_log_slope_in_temperature (x2 y2 : ℝ) (hx2 : 0 < x2) (hy2 : 0 < y2) :
    x2 * deriv (fun x2 ↦ log (x2 ^ 4 * √x2 / y2)) x2 = 9 / 2 := by
  have hder : HasDerivAt (fun x2 ↦ log (x2 ^ 4 * √x2 / y2)) _ x2 :=
    ((((hasDerivAt_id' _).fun_pow 4).fun_mul ((hasDerivAt_id' _).sqrt (by positivity))).div_const y2).log (by positivity)
  rw [hder.deriv]
  field_simp
  rw [Real.sq_sqrt (by positivity)]
  ring

/-- At fixed measured temperature T₂, the logarithmic derivative of the inferred Π ∝ T₂⁴√T₂/r₂ with respect to the measured energy per atom is ∂ ln Π/∂ ln r₂ = −1. -/
theorem inferred_pressure_combination_log_slope_in_energy_per_atom (x2 y2 : ℝ) (hx2 : 0 < x2) (hy2 : 0 < y2) :
    y2 * deriv (fun y2 ↦ log (x2 ^ 4 * √x2 / y2)) y2 = -1 := by
  have hder : HasDerivAt (fun y2 ↦ log (x2 ^ 4 * √x2 / y2)) _ y2 :=
    ((hasDerivAt_const _ (x2 ^ 4 * √x2)).fun_div (hasDerivAt_id' _) (by positivity)).log (by positivity)
  rw [hder.deriv]
  field_simp
  ring

/-- For a radiant energy per arriving atom r ∝ T⁴√T exp(h/kT) with constant h, the logarithmic slope is d ln r/d ln T = 9/2 − h/(kT). -/
theorem energy_per_atom_log_slope_in_temperature (t g : ℝ) (ht : 0 < t) (hg : 0 < g) :
    t * deriv (fun t ↦ log (t ^ 4 * √t * exp (g / t))) t = 9 / 2 - g / t := by
  have hder : HasDerivAt (fun t ↦ log (t ^ 4 * √t * exp (g / t))) _ t :=
    ((((hasDerivAt_id' _).fun_pow 4).fun_mul ((hasDerivAt_id' _).sqrt (by positivity))).fun_mul ((hasDerivAt_const _ g).fun_div (hasDerivAt_id' _) (by positivity)).exp).log (by positivity)
  rw [hder.deriv]
  field_simp
  rw [Real.sq_sqrt (by positivity)]
  ring

end RadiantEnergyPerArrivingAtomFrom
